import Mathlib

/-!
# Dilution and drift of an ion cloud between plane electrodes

Positive ions of charge q drift with constant mobility m through a film of uniform permittivity ep between parallel plane electrodes. Their velocity is m times the electric field. The motion is one-dimensional, without diffusion, trapping or countercharge in the film.

An ion starts at t = 0 in surroundings of ion density nn. At time t, the density around this moving ion is nsol = 1/(1/nn + q·m·t/ep). The ratio sg = q·m·nn·t/ep is the time in units of the dilution time ep/(q·m·nn).

For a cloud that is a uniform slab, d is the electrode spacing and Vs the applied voltage, which drives the ions away from the electrode at position 0. G is the slab's charge per area divided by the permittivity, which is the rise of the field across the slab. The slab's centre lies at distance xi from that electrode at first and at distance cen at time t.
-/

open Real

namespace DilutionAndDriftOfAnIon

/-- The density around a moving ion changes with time at the rate −q·m·nsol²/ep. -/
theorem density_satisfies_dilution_rate_equation (q m ep nn t nsol : ℝ) (hq : 0 < q) (hm : 0 < m) (hep : 0 < ep) (hnn : 0 < nn)
    (ht : 0 < t) (ensol : nsol = 1 / (1 / nn + q * m * t / ep)) :
    deriv (fun t ↦ 1 / (1 / nn + q * m * t / ep)) t = (-q) * m * nsol ^ 2 / ep := by
  subst ensol
  have hder : HasDerivAt (fun t ↦ 1 / (1 / nn + q * m * t / ep)) _ t :=
    (hasDerivAt_const _ 1).fun_div ((((hasDerivAt_id' _).const_mul (q * m)).div_const ep).const_add (1 / nn)) (by positivity)
  rw [hder.deriv]
  field_simp
  ring

/-- Doubling the mobility multiplies the density at time t by (1 + sg)/(1 + 2·sg), where sg belongs to the original mobility. -/
theorem density_ratio_for_doubled_mobility (q m ep nn t nsol sg : ℝ) (hq : 0 < q) (hm : 0 < m) (hep : 0 < ep) (hnn : 0 < nn)
    (ht : 0 < t) (ensol : nsol = 1 / (1 / nn + q * m * t / ep))
    (esg : sg = q * m * nn * t / ep) :
    1 / (1 / nn + q * (2 * m) * t / ep) / nsol = (1 + sg) / (1 + 2 * sg) := by
  subst esg ensol
  field_simp

/-- Doubling the permittivity multiplies the density at time t by (1 + sg)/(1 + sg/2), where sg belongs to the original permittivity. -/
theorem density_ratio_for_doubled_permittivity (q m ep nn t nsol sg : ℝ) (hq : 0 < q) (hm : 0 < m) (hep : 0 < ep) (hnn : 0 < nn)
    (ht : 0 < t) (ensol : nsol = 1 / (1 / nn + q * m * t / ep))
    (esg : sg = q * m * nn * t / ep) :
    1 / (1 / nn + q * m * t / (2 * ep)) / nsol = (1 + sg) / (1 + sg / 2) := by
  subst esg ensol
  field_simp

/-- Doubling the initial density multiplies the density at time t by 2·(1 + sg)/(1 + 2·sg), where sg belongs to the original initial density. -/
theorem density_ratio_for_doubled_initial_density (q m ep nn t nsol sg : ℝ) (hq : 0 < q) (hm : 0 < m) (hep : 0 < ep) (hnn : 0 < nn)
    (ht : 0 < t) (ensol : nsol = 1 / (1 / nn + q * m * t / ep))
    (esg : sg = q * m * nn * t / ep) :
    1 / (1 / (2 * nn) + q * m * t / ep) / nsol = 2 * (1 + sg) / (1 + 2 * sg) := by
  subst esg ensol
  field_simp

/-- The exponential formula for the position of the slab's centre satisfies the equation of motion in which the centre's velocity is m·(Vs/d + G·(cen/d − 1/2)). -/
theorem slab_centre_satisfies_equation_of_motion (m t d G xi Vs cen : ℝ) (hm : 0 < m) (ht : 0 < t) (hd : 0 < d) (hG : 0 < G)
    (hxi : 0 < xi) (hVs : 0 < Vs)
    (ecen : cen = d / 2 + (xi - d / 2 + Vs / G) * exp (m * G * t / d) - Vs / G) :
    deriv (fun t ↦ d / 2 + (xi - d / 2 + Vs / G) * exp (m * G * t / d) - Vs / G) t = m * (Vs / d + G * (cen / d - 1 / 2)) := by
  subst ecen
  have hder : HasDerivAt (fun t ↦ d / 2 + (xi - d / 2 + Vs / G) * exp (m * G * t / d) - Vs / G) _ t :=
    (((((hasDerivAt_id' _).const_mul (m * G)).div_const d).exp.const_mul (xi - d / 2 + Vs / G)).const_add (d / 2)).sub_const (Vs / G)
  rw [hder.deriv]
  field_simp
  ring

/-- At time zero, the formula for the position of the slab's centre gives the starting position xi. -/
theorem slab_centre_initial_position (m d G xi Vs : ℝ) (hm : 0 < m) (hd : 0 < d) (hG : 0 < G) (hxi : 0 < xi) (hVs : 0 < Vs) :
    d / 2 + (xi - d / 2 + Vs / G) * exp (m * G * 0 / d) - Vs / G = xi := by
  simp
  ring

end DilutionAndDriftOfAnIon
